import Mathlib

/-!
# Fractional electron number and unbound anions in semilocal functionals

A fraction f of an electron is added to a neutral molecule, described by a semilocal density functional with orbitals confined to a fixed compact space. The slope dE/df of the energy is the frontier level ε(f) (Janak's theorem). The curvature Cc = dε/df is assumed constant and positive. Aa = E(0) − E(1) is the ΔSCF electron affinity, here taken positive. The theorems start from the resulting parabola E(f) − E(0) = −Aa·f − Cc·f(1 − f)/2, called Epar. The symbol fstar stands for 1/2 + Aa/Cc. When Aa < Cc/2, it is the fraction that stays on the molecule while the rest escapes to infinity. In the last theorem, z is the exponent of a p shell with radial factor r·exp(−z·r), whose spherical density per electron has the Coulomb self-repulsion J, in atomic units.
-/

open Real

namespace FractionalElectronNumberAndUnboundAnions

/-- The slope of the energy parabola, which is the frontier level, vanishes at the filling fstar = 1/2 + Aa/Cc. The equation is written with Aa added to both sides. -/
theorem energy_stationary_at_fstar (Aa Cc fstar : ℝ) (hAa : 0 < Aa) (hCc : 0 < Cc) (efstar : fstar = 1 / 2 + Aa / Cc) :
    deriv (fun f ↦ (-Aa) * f - Cc * f * (1 - f) / 2) fstar + Aa = Aa := by
  subst efstar
  have hder : HasDerivAt (fun f ↦ (-Aa) * f - Cc * f * (1 - f) / 2) _ (1 / 2 + Aa / Cc) :=
    ((hasDerivAt_id' _).const_mul (-Aa)).fun_sub ((((hasDerivAt_id' _).const_mul Cc).fun_mul ((hasDerivAt_id' _).const_sub 1)).div_const 2)
  rw [hder.deriv]
  field_simp
  ring

/-- For f > 0, the energy relative to the neutral molecule equals −Cc·fstar²/2 + Cc·(f − fstar)²/2. -/
theorem energy_parabola_completed_square (f Aa Cc Epar fstar : ℝ) (hf : 0 < f) (hAa : 0 < Aa) (hCc : 0 < Cc)
    (eEpar : Epar = (-Aa) * f - Cc * f * (1 - f) / 2) (efstar : fstar = 1 / 2 + Aa / Cc) :
    Epar = (-Cc) * fstar ^ 2 / 2 + Cc * (f - fstar) ^ 2 / 2 := by
  subst efstar eEpar
  field_simp
  ring

/-- The slope of the energy parabola at f = 1, which is the highest occupied level ε(1) of the confined anion, equals Cc/2 − Aa. -/
theorem anion_level_eq_half_curvature_sub_affinity (Aa Cc : ℝ) (hAa : 0 < Aa) (hCc : 0 < Cc) :
    deriv (fun f ↦ (-Aa) * f - Cc * f * (1 - f) / 2) 1 = Cc / 2 - Aa := by
  have hder : HasDerivAt (fun f ↦ (-Aa) * f - Cc * f * (1 - f) / 2) _ 1 :=
    ((hasDerivAt_id' _).const_mul (-Aa)).fun_sub ((((hasDerivAt_id' _).const_mul Cc).fun_mul ((hasDerivAt_id' _).const_sub 1)).div_const 2)
  rw [hder.deriv]
  ring

/-- The level ε(1) of the confined anion, given by the slope of the parabola at f = 1, equals Cc·(1 − fstar). -/
theorem anion_level_eq_curvature_mul_one_sub_fstar (Aa Cc fstar : ℝ) (hAa : 0 < Aa) (hCc : 0 < Cc) (efstar : fstar = 1 / 2 + Aa / Cc) :
    deriv (fun f ↦ (-Aa) * f - Cc * f * (1 - f) / 2) 1 = Cc * (1 - fstar) := by
  subst efstar
  have hder : HasDerivAt (fun f ↦ (-Aa) * f - Cc * f * (1 - f) / 2) _ 1 :=
    ((hasDerivAt_id' _).const_mul (-Aa)).fun_sub ((((hasDerivAt_id' _).const_mul Cc).fun_mul ((hasDerivAt_id' _).const_sub 1)).div_const 2)
  rw [hder.deriv]
  field_simp
  ring

/-- On the parabola, the energy difference E(1) − E(fstar) between the confined anion and the stationary point equals (Cc/2 − Aa)²/(2·Cc). -/
theorem anion_energy_above_stationary_point (Aa Cc fstar : ℝ) (hAa : 0 < Aa) (hCc : 0 < Cc) (efstar : fstar = 1 / 2 + Aa / Cc) :
    (-Aa) * 1 - Cc * 1 * (1 - 1) / 2 - ((-Aa) * fstar - Cc * fstar * (1 - fstar) / 2) = (Cc / 2 - Aa) ^ 2 / (2 * Cc) := by
  subst efstar
  field_simp
  ring

/-- The affinity measured to the stationary point of the parabola, E(0) − E(fstar), equals (Aa + Cc/2)²/(2·Cc). -/
theorem affinity_at_fstar_closed_form (Aa Cc fstar : ℝ) (hAa : 0 < Aa) (hCc : 0 < Cc) (efstar : fstar = 1 / 2 + Aa / Cc) :
    -((-Aa) * fstar - Cc * fstar * (1 - fstar) / 2) = (Aa + Cc / 2) ^ 2 / (2 * Cc) := by
  subst efstar
  field_simp
  ring

/-- The affinity E(0) − E(fstar) equals the ΔSCF affinity Aa plus the shift (Cc/2 − Aa)²/(2·Cc). -/
theorem affinity_at_fstar_eq_affinity_add_shift (Aa Cc fstar : ℝ) (hAa : 0 < Aa) (hCc : 0 < Cc) (efstar : fstar = 1 / 2 + Aa / Cc) :
    -((-Aa) * fstar - Cc * fstar * (1 - fstar) / 2) = Aa + (Cc / 2 - Aa) ^ 2 / (2 * Cc) := by
  subst efstar
  field_simp
  ring

/-- The energy difference E(1) − E(fstar), divided by the amount Cc/2 by which the eigenvalue estimate −ε(1) lies below Aa, equals (1 − fstar)². -/
theorem ratio_of_affinity_shifts (Aa Cc fstar : ℝ) (hAa : 0 < Aa) (hCc : 0 < Cc) (efstar : fstar = 1 / 2 + Aa / Cc) :
    ((-Aa) * 1 - Cc * 1 * (1 - 1) / 2 - ((-Aa) * fstar - Cc * fstar * (1 - fstar) / 2)) / (Cc / 2) = (1 - fstar) ^ 2 := by
  subst efstar
  field_simp
  ring

/-- The terms of the p-shell self-repulsion J, namely (z/12)·(6 − 3/8 − 9/16 − 15/32 − 15/64), add up to 93·z/256. -/
theorem p_shell_self_repulsion_terms_sum (z : ℝ) (hz : 0 < z) :
    z * (6 - 3 / 8 - 9 / 16 - 15 / 32 - 15 / 64) / 12 = 93 * z / 256 := by
  ring

end FractionalElectronNumberAndUnboundAnions
